import Mathlib

/-!
# Filler spheres settling in an underfill resin: two algebraic identities

Equal filler spheres settle in a resin in a closed horizontal gap. In the first theorem, rp is the filler density, rl the resin density and p the filler volume fraction.

The Richardson–Zaki law is a premise: at volume fraction ψ, the spheres fall at the Stokes speed times (1 − ψ)^q. They come to rest on the substrate in a rigid deposit of volume fraction z. By conservation of filler, the deposit rises into a layer of fraction ψ < z at the Stokes speed times ψ(1 − ψ)^q/(z − ψ). The logarithmic derivative of this speed with respect to ψ is N(ψ)/[ψ(1 − ψ)(z − ψ)], where N(ψ) = qψ² − (q + 1)zψ + z. The second theorem evaluates this numerator N, with q the Richardson–Zaki exponent and z the deposit fraction.
-/

open Real

namespace FillerSpheresSettlingInAnUnderfill

/-- The filler density minus the mean density of the suspension, p·rp + (1 − p)·rl, equals (1 − p) times the density difference rp − rl between filler and resin. -/
theorem filler_density_excess_over_suspension (rp rl p : ℝ) (hrp : 0 < rp) (hrl : 0 < rl) (hp : 0 < p) :
    rp - (p * rp + (1 - p) * rl) = (1 - p) * (rp - rl) := by
  ring

/-- For positive exponent q and deposit fraction z, the quadratic N(ψ) = qψ² − (q + 1)zψ + z takes the value z·[1 − (q + 1)²z/(4q)] at ψ = (q + 1)z/(2q). -/
theorem deposit_speed_log_derivative_numerator_at_vertex (q z : ℝ) (hq : 0 < q) (hz : 0 < z) :
    q * ((q + 1) * z / (2 * q)) ^ 2 - (q + 1) * z * ((q + 1) * z / (2 * q)) + z = z * (1 - (q + 1) ^ 2 * z / (4 * q)) := by
  field_simp
  ring

end FillerSpheresSettlingInAnUnderfill
